import Mathlib

/-!
# Mode density and cosine weighting in Lambertian light trapping

Light enters a weakly absorbing silicon layer through a randomising texture; the opposite face is a lossless mirror. The premises are that the layer has the bulk mode count k² dk/π² per volume at wavenumber k, both polarisations included, and that the texture gives rays the cosine-weighted distribution 2 sin(th) cos(th) d(th), where th is the angle to the surface normal.

Here cc is the vacuum speed of light, w the angular frequency, n the layer's refractive index and ng its group index. For the example dispersion law a + b·w², with positive coefficients a and b, nw is the refractive index at w, kw = nw·w/cc the wavenumber in the layer, and ngw = nw + w·d(nw)/dw the group index. The wavevector components along the surface fill a disc of radius n·w/cc.
-/

open Real

namespace ModeDensityAndCosineWeightingIn

/-- For the refractive index nw = a + b·w², the number of modes per volume and per unit of angular frequency, kw²·(d(kw)/dw)/π², equals nw²·ngw·w²/(π²·cc³). -/
theorem mode_density_for_quadratic_dispersion (cc a b w nw kw ngw : ℝ) (hcc : 0 < cc) (ha : 0 < a) (hb : 0 < b) (hw : 0 < w)
    (enw : nw = a + b * w ^ 2) (ekw : kw = nw * w / cc)
    (engw : ngw = nw + w * deriv (fun w ↦ a + b * w ^ 2) w) :
    kw ^ 2 * deriv (fun w ↦ (a + b * w ^ 2) * w / cc) w / π ^ 2 = nw ^ 2 * ngw * w ^ 2 / (π ^ 2 * cc ^ 3) := by
  subst engw ekw enw
  have hder1 : HasDerivAt (fun w ↦ (a + b * w ^ 2) * w / cc) _ w :=
    (((((hasDerivAt_id' _).fun_pow 2).const_mul b).const_add a).fun_mul (hasDerivAt_id' _)).div_const cc
  have hder2 : HasDerivAt (fun w ↦ a + b * w ^ 2) _ w :=
    (((hasDerivAt_id' _).fun_pow 2).const_mul b).const_add a
  rw [hder1.deriv, hder2.deriv]
  ring

/-- The mode density n²·ng·w²/(π²·cc³) times a quarter of the group velocity cc/ng equals the area of the wavevector disc of radius n·w/cc divided by 4π³. -/
theorem mode_density_times_quarter_group_velocity_eq_scaled_disc_area (n ng cc w : ℝ) (hn : 0 < n) (hng : 0 < ng) (hcc : 0 < cc) (hw : 0 < w) :
    cc / ng * (n ^ 2 * ng * w ^ 2 / (π ^ 2 * cc ^ 3)) / 4 = π * (n * w / cc) ^ 2 / (4 * π ^ 3) := by
  field_simp

/-- At a positive angle th, the derivative of sin²(th) with respect to th equals the Lambertian weight 2 sin(th) cos(th). -/
theorem cosine_weight_eq_deriv_sin_sq (th : ℝ) (hth : 0 < th) :
    deriv (fun th ↦ (sin th) ^ 2) th = 2 * sin th * cos th := by
  have hder : HasDerivAt (fun th ↦ (sin th) ^ 2) _ th :=
    (hasDerivAt_id' _).sin.fun_pow 2
  rw [hder.deriv]
  ring

end ModeDensityAndCosineWeightingIn
